import Mathlib

/-!
# Tunnelling from a damped cubic well: barrier height, bath oscillator and Josephson junction

A coordinate x of mass Ms tunnels at zero temperature from the cubic well V(x) = ½·Ms·ws²·x²·(1−x/qs), with well frequency ws and exit point qs. It couples linearly, through a complete square, to bath oscillators of mass mj, frequency wj and coupling constant cj. In the bath identity, nu is the frequency conjugate to imaginary time, and q is the Fourier amplitude of x, taken real.

An example is a Josephson junction biased at a fraction r, just below 1, of its critical current. With θ the phase difference minus π/2, its potential to third order, in units of the Josephson energy, is (1−r)θ−θ³/6. Here ts = √(2(1−r)), so the local minimum lies at θ = −ts. In the junction identities, q = θ+ts is the phase measured from this minimum.

All variables in the theorems are assumed positive.
-/

open Real

namespace TunnellingFromADampedCubicWell

/-- At the barrier position x = 2·qs/3, the cubic potential has the value (2/27)·Ms·ws²·qs². -/
theorem cubic_well_barrier_height (Ms ws qs : ℝ) (hMs : 0 < Ms) (hws : 0 < ws) (hqs : 0 < qs) :
    Ms * ws ^ 2 * (2 * qs / 3) ^ 2 * (1 - 2 * qs / 3 / qs) / 2 = 2 * Ms * ws ^ 2 * qs ^ 2 / 27 := by
  field_simp
  ring

/-- At frequency nu, a bath oscillator of real amplitude X contributes mj·(nu²+wj²)·X²/2 − cj·X·q + cj²·q²/(2·mj·wj²) to the integrand of the action. At X = cj·q/(mj·(nu²+wj²)), this equals cj²·nu²·q²/(2·mj·wj²·(nu²+wj²)). -/
theorem bath_oscillator_action_at_stationary_amplitude (q mj wj cj nu : ℝ) (hq : 0 < q) (hmj : 0 < mj) (hwj : 0 < wj) (hcj : 0 < cj)
    (hnu : 0 < nu) :
    mj * (nu ^ 2 + wj ^ 2) * (cj * q / (mj * (nu ^ 2 + wj ^ 2))) ^ 2 / 2 - cj * (cj * q / (mj * (nu ^ 2 + wj ^ 2))) * q + cj ^ 2 * q ^ 2 / (2 * mj * wj ^ 2) = cj ^ 2 * nu ^ 2 * q ^ 2 / (2 * mj * wj ^ 2 * (nu ^ 2 + wj ^ 2)) := by
  field_simp
  ring

/-- The junction's cubic potential (ts²/2)·θ − θ³/6, taken at θ = q − ts and measured from its value −ts³/3 at θ = −ts, equals ts·q²/2 − q³/6. -/
theorem junction_cubic_potential_measured_from_minimum (q ts : ℝ) (hq : 0 < q) (hts : 0 < ts) :
    ts ^ 2 / 2 * (q - ts) - (q - ts) ^ 3 / 6 + ts ^ 3 / 3 = ts * q ^ 2 / 2 - q ^ 3 / 6 := by
  ring

/-- The shifted junction potential ts·q²/2 − q³/6 equals ½·ts·q²·(1 − q/(3·ts)), which is the form of the cubic well with exit point 3·ts. -/
theorem junction_potential_has_cubic_well_form (q ts : ℝ) (hq : 0 < q) (hts : 0 < ts) :
    ts * q ^ 2 / 2 - q ^ 3 / 6 = ts * q ^ 2 * (1 - q / (3 * ts)) / 2 := by
  field_simp
  ring

end TunnellingFromADampedCubicWell
